import Mathlib

/-!
# Nickel silicide growth and the time–temperature curve of fixed thickness

A nickel film reacts with silicon to form one silicide phase in an isothermal anneal of duration t. The layer starts at zero thickness, and nickel crosses it by steady-state diffusion with diffusivity D. The factor w is the silicide volume added per nickel atom times the nickel concentration drop across the layer. The squared thickness is then 2·w·D·t.

The growth coefficient 2·w·D is taken to follow the Arrhenius form p1·exp(−e1/th), with constant prefactor p1 and activation energy e1. Here th is the thermal energy k_B·T, with T the absolute temperature, and g is the square of the target thickness. Reaching the target requires p1·exp(−e1/th)·t = g, which gives th = e1/ln(p1·t/g).
-/

open Real

namespace NickelSilicideGrowthAndTheTime

/-- The silicide thickness √(2·w·D·t) grows at a rate equal to w·D divided by the thickness itself. -/
theorem silicide_thickness_growth_rate (t w D : ℝ) (ht : 0 < t) (hw : 0 < w) (hD : 0 < D) :
    deriv (fun t ↦ √(2 * w * D * t)) t = w * D / √(2 * w * D * t) := by
  have hder : HasDerivAt (fun t ↦ √(2 * w * D * t)) _ t :=
    ((hasDerivAt_id' _).const_mul (2 * w * D)).sqrt (by positivity)
  rw [hder.deriv]
  ring

/-- For anneals that give the same silicide thickness, t times the derivative of the thermal energy k_B·T with respect to the duration t equals −(k_B·T)² divided by the activation energy of growth. -/
theorem thermal_energy_log_time_slope_at_fixed_thickness (t g p1 e1 th : ℝ) (ht : 0 < t) (hg : 0 < g) (hp1 : 0 < p1) (he1 : 0 < e1)
    (hne : log (p1 * t / g) ≠ 0) (eth : th = e1 / log (p1 * t / g)) :
    t * deriv (fun t ↦ e1 / log (p1 * t / g)) t = (-th ^ 2) / e1 := by
  subst eth
  have hder : HasDerivAt (fun t ↦ e1 / log (p1 * t / g)) _ t :=
    (hasDerivAt_const _ e1).fun_div ((((hasDerivAt_id' _).const_mul p1).div_const g).log (by positivity)) hne
  rw [hder.deriv]
  field_simp
  ring

end NickelSilicideGrowthAndTheTime
